import Mathlib

/-!
# From canonical bands to energy bands: the potential function and the Wigner–Seitz band edges

Independent electrons in a metal move in spherically symmetric atomic spheres of radius s. Orbital tails obey Laplace's equation, and one angular momentum l is kept, without hybridisation. The variable dl is the logarithmic derivative D = s(∂φ/∂r)/φ of the radial solution φ at r = s. Band energies E solve P = S, where P = 2(2l+1)(D+l+1)/(D−l) is the potential function and S, written Sv, is a canonical band value fixed by the lattice. P is approximated by 1/P = Δ/(E−C) + γ, with band centre C, width parameter Δ (Dv) and distortion parameter γ (gv). The variable band is E−C. The Wigner–Seitz rule puts the band bottom at D = 0 and the top at D → −∞; PB and PA are the respective values of P.
-/

open Real

namespace FromCanonicalBandsToEnergyBands

/-- For l > 0 and a logarithmic derivative D with D > 0 and D ≠ l, the derivative of the potential function 2(2l+1)(D+l+1)/(D−l) with respect to D is −2(2l+1)²/(D−l)². -/
theorem potential_function_deriv_at_positive_log_derivative (l dl : ℝ) (hl : 0 < l) (hdl : 0 < dl) (hne : dl - l ≠ 0) (hne1 : (dl - l) ^ 2 ≠ 0) :
    deriv (fun dl ↦ 2 * (2 * l + 1) * (dl + l + 1) / (dl - l)) dl = (-2) * (2 * l + 1) ^ 2 / (dl - l) ^ 2 := by
  have hder : HasDerivAt (fun dl ↦ 2 * (2 * l + 1) * (dl + l + 1) / (dl - l)) _ dl :=
    ((((hasDerivAt_id' _).add_const l).add_const 1).const_mul (2 * (2 * l + 1))).fun_div ((hasDerivAt_id' _).sub_const l) hne
  rw [hder.deriv]
  ring

/-- For positive Δ, γ and S with γS ≠ 1, the nonzero energy E−C = ΔS/(1−γS) satisfies Δ/(E−C) + γ = 1/S. -/
theorem band_energy_solves_three_parameter_equation (Dv gv Sv band : ℝ) (hDv : 0 < Dv) (hgv : 0 < gv) (hSv : 0 < Sv) (hne : 1 - gv * Sv ≠ 0)
    (hne1 : band ≠ 0) (eband : band = Dv * Sv / (1 - gv * Sv)) :
    Dv / band + gv = 1 / Sv := by
  subst eband
  field_simp
  ring

/-- For positive Δ, γ and S with γS ≠ 1, the energy E−C = ΔS/(1−γS) satisfies Δ + γ(E−C) = Δ/(1−γS). -/
theorem width_parameter_plus_distortion_times_band_energy (Dv gv Sv band : ℝ) (hDv : 0 < Dv) (hgv : 0 < gv) (hSv : 0 < Sv) (hne : 1 - gv * Sv ≠ 0)
    (eband : band = Dv * Sv / (1 - gv * Sv)) :
    Dv + gv * band = Dv / (1 - gv * Sv) := by
  subst eband
  field_simp
  ring

/-- For positive Δ, γ and S with γS ≠ 1, the derivative of the energy E−C = ΔS/(1−γS) with respect to the canonical value S is Δ/(1−γS)². -/
theorem band_energy_deriv_wrt_canonical_value (Dv gv Sv : ℝ) (hDv : 0 < Dv) (hgv : 0 < gv) (hSv : 0 < Sv) (hne : 1 - gv * Sv ≠ 0)
    (hne1 : (1 - gv * Sv) ^ 2 ≠ 0) :
    deriv (fun Sv ↦ Dv * Sv / (1 - gv * Sv)) Sv = Dv / (1 - gv * Sv) ^ 2 := by
  have hder : HasDerivAt (fun Sv ↦ Dv * Sv / (1 - gv * Sv)) _ Sv :=
    ((hasDerivAt_id' _).const_mul Dv).fun_div (((hasDerivAt_id' _).const_mul gv).const_sub 1) hne
  rw [hder.deriv]
  ring

/-- For l > 0, the potential function at D = 0, the Wigner–Seitz band bottom, equals PB = −2(2l+1)(l+1)/l. -/
theorem potential_function_at_wigner_seitz_bottom (l PB : ℝ) (hl : 0 < l) (hne : 0 - l ≠ 0) (ePB : PB = (-2) * (2 * l + 1) * (l + 1) / l) :
    2 * (2 * l + 1) * (0 + l + 1) / (0 - l) = PB := by
  subst ePB
  ring

/-- For l > 0, the edge values PA = 2(2l+1) and PB = −2(2l+1)(l+1)/l of the potential function add up to −2(2l+1)/l. -/
theorem sum_of_wigner_seitz_edge_values (l PA PB : ℝ) (hl : 0 < l) (ePA : PA = 2 * (2 * l + 1))
    (ePB : PB = (-2) * (2 * l + 1) * (l + 1) / l) :
    PA + PB = (-2) * (2 * l + 1) / l := by
  subst ePB ePA
  field_simp
  ring

end FromCanonicalBandsToEnergyBands
